import Mathlib

/-!
# Löwdin parameters of H₂ transferred to a hydrogen chain

An extended Hückel model describes a hydrogen pair and an equally spaced chain, with one normalised 1s orbital per atom. The on-site energy is a, the nearest-neighbour Hamiltonian element b, and the nearest-neighbour overlap s; more distant elements vanish. With g = b − a·s and adjacency matrix A, the overlap matrix is S = I + s·A and the Hamiltonian is H = a·S + g·A. The model assumes 0<s<1/2 and g<0.

The following expressions are taken as given. Löwdin orthogonalisation of the pair yields the on-site energy (a−b·s)/(1−s²) and the hopping g/(1−s²). Wrongly reusing these in the chain puts the band bottom at that on-site energy plus twice that hopping. A coefficient vector c has the energy c†Hc/c†Sc = a + g·x/(1+s·x), where x = c†Ac/c†c. In the chain, x lies in [−2,2], and the variational minimum is at x=2.
-/

open Real

namespace LWdinParametersOfHTransferred

/-- For s > 0 and 1 − s² ≠ 0, the pair's Löwdin on-site energy (a − b·s)/(1 − s²) equals the atomic on-site energy a shifted by −(b − a·s)·s/(1 − s²). -/
theorem pair_lowdin_onsite_energy_as_shift (a b s : ℝ) (hs : 0 < s) (hne : 1 - s ^ 2 ≠ 0) :
    (a - b * s) / (1 - s ^ 2) = a - (b - a * s) * s / (1 - s ^ 2) := by
  field_simp
  ring

/-- For s > 0 and x > 0, the derivative of the variational energy a + g·x/(1 + s·x) with respect to x is g/(1 + s·x)². -/
theorem derivative_of_variational_energy (a g s x : ℝ) (hs : 0 < s) (hx : 0 < x) :
    deriv (fun x ↦ a + g * x / (1 + s * x)) x = g / (1 + s * x) ^ 2 := by
  have hder : HasDerivAt (fun x ↦ a + g * x / (1 + s * x)) _ x :=
    (((hasDerivAt_id' _).const_mul g).fun_div (((hasDerivAt_id' _).const_mul s).const_add 1) (by positivity)).const_add a
  rw [hder.deriv]
  ring

/-- For s > 0 and nonzero denominators, the band bottom obtained with the pair's Löwdin parameters, minus the chain's variational minimum a + 2g/(1 + 2s), equals 3g·s/((1 − s²)(1 + 2s)). -/
theorem transferred_band_bottom_minus_variational_minimum (a g s : ℝ) (hs : 0 < s) (hne : 1 - s ^ 2 ≠ 0) (hne1 : (1 - s ^ 2) * (1 + 2 * s) ≠ 0) :
    a - g * s / (1 - s ^ 2) + 2 * g / (1 - s ^ 2) - (a + 2 * g / (1 + 2 * s)) = 3 * g * s / ((1 - s ^ 2) * (1 + 2 * s)) := by
  field_simp
  ring

end LWdinParametersOfHTransferred
